import Mathlib

/-!
# Area test for activity coefficients of a binary liquid: two model calculations

In a one-phase binary liquid, x is the mole fraction of component 1. The activity coefficients γ₁, γ₂ refer to the pure liquids at the mixture's temperature T and pressure. At fixed pressure, the area ∫ ln(γ₁/γ₂) dx from 0 to 1 equals ∫ Hᴱ/(RT²) dT, with Hᴱ the molar excess enthalpy and R the gas constant. For Hᴱ = kx(1−x) and T = T₀(1 + x(1−x)), with constants k and T₀, Fo is the integrand Hᴱ/(RT²)·dT/dx in units of k/(RT₀).

At fixed temperature and pressure, ln(γ₁/γ₂) is the x-derivative of Gᴱ/(RT), with Gᴱ the molar excess Gibbs energy. The athermal Flory–Huggins model takes Gᴱ/(RT) = (1−x) ln r − ln(x + r(1−x)), where r = V₂*/V₁* is the ratio of the pure liquids' molar volumes. log denotes the natural logarithm.
-/

open Real

namespace AreaTestForActivityCoefficientsOf

/-- The reduced integrand of the isobaric correction, Fo = x(1−x)(1−2x)/(1 + x(1−x))², changes sign when x is replaced by 1−x. -/
theorem isobaric_correction_integrand_antisymmetric (x Fo : ℝ) (hx : 0 < x) (hne : (1 + x * (1 - x)) ^ 2 ≠ 0)
    (hne1 : (1 + (1 - x) * (1 - (1 - x))) ^ 2 ≠ 0)
    (eFo : Fo = x * (1 - x) * (1 - 2 * x) / (1 + x * (1 - x)) ^ 2) :
    (1 - x) * (1 - (1 - x)) * (1 - 2 * (1 - x)) / (1 + (1 - x) * (1 - (1 - x))) ^ 2 = -Fo := by
  subst eFo
  ring

/-- The derivative of the athermal Flory–Huggins Gᴱ/(RT) with respect to the mole fraction x, at fixed volume ratio r, is (r−1)/(x + r(1−x)) − ln r. -/
theorem flory_huggins_excess_gibbs_slope (x r : ℝ) (hx : 0 < x) (hr : 0 < r) (hne : x + r * (1 - x) ≠ 0) :
    deriv (fun x ↦ (1 - x) * log r - log (x + r * (1 - x))) x = (r - 1) / (x + r * (1 - x)) - log r := by
  have hder : HasDerivAt (fun x ↦ (1 - x) * log r - log (x + r * (1 - x))) _ x :=
    (((hasDerivAt_id' _).const_sub 1).mul_const (log r)).fun_sub (((hasDerivAt_id' _).fun_add (((hasDerivAt_id' _).const_sub 1).const_mul r)).log hne)
  rw [hder.deriv]
  ring

end AreaTestForActivityCoefficientsOf
